import Mathlib

/-!
# Elastic energy and width ratio of stacking solitons in a bilayer

Two identical flat honeycomb layers lie on each other, each an isotropic, linearly elastic sheet. A stacking soliton is a straight wall across which the relative shift of the layers changes from AB to BA stacking. The layers are displaced along a fixed in-plane direction at an angle α to the wall, by amounts that depend only on the coordinate x perpendicular to the wall. u1 and u2 are the derivatives of these two displacements with respect to x. lam and ms are the Lamé coefficients λ and μ per unit area of one layer, and Ks = μ cos²α + (λ + 2μ) sin²α is its stiffness. Ks is μ for a shear soliton (α = 0) and λ + 2μ for a tensile one (α = π/2). At a given saddle-point stacking energy, the soliton width is proportional to √Ks. The two-dimensional Poisson ratio is ν = λ/(λ + 2μ).
-/

open Real

namespace ElasticEnergyAndWidthRatioOf

/-- For positive displacement gradients, the elastic energy per area of the two layers is the sum of a term in the mean gradient and a term in the gradient of the relative shift. -/
theorem elastic_energy_eq_mean_add_relative (u1 u2 Ks : ℝ) (hu1 : 0 < u1) (hu2 : 0 < u2) (hKs : 0 < Ks) :
    Ks / 2 * (u1 ^ 2 + u2 ^ 2) = Ks * ((u1 + u2) / 2) ^ 2 + Ks / 4 * (u1 - u2) ^ 2 := by
  ring

/-- The ratio of tensile to shear soliton width, √((λ + 2μ)/μ), equals √(2/(1 − ν)) with the two-dimensional Poisson ratio ν = λ/(λ + 2μ), for positive λ and μ. -/
theorem tensile_shear_width_ratio_eq_poisson_form (lam ms : ℝ) (hlam : 0 < lam) (hms : 0 < ms) (hne : 1 - lam / (lam + 2 * ms) ≠ 0) :
    √((lam + 2 * ms) / ms) = √(2 / (1 - lam / (lam + 2 * ms))) := by
  field_simp
  ring

end ElasticEnergyAndWidthRatioOf
